import Mathlib

/-!
# Electron Reflection at an Abrupt Metal–Semiconductor Interface

An electron in a semiconductor meets an abrupt interface with a metal. Each side has one parabolic band, and the crossing is elastic and conserves the transverse wavevector. The envelope wavefunction ψ and (1/m) dψ/dx are continuous at the interface, where m is the effective mass for normal motion on each side. The electron's normal velocity is vs in the semiconductor and vm in the metal, and s = vs/vm. The reflected amplitude is (vs − vm)/(vs + vm), and the transmission probability is 4s/(1 + s)².

For a nondegenerate thermal stream with barrier height and metal band depth independent of bias, the net current density is proportional to the bias factor exp(q1·vv/t) − 1. Here q1 is the elementary charge, vv the forward bias voltage and t the thermal energy kT, the Boltzmann constant times the temperature.
-/

open Real

namespace ElectronReflectionAtAnAbruptMetal

/-- One minus the reflected fraction, which is the square of the reflected amplitude, equals 4·vs·vm/(vs + vm)². -/
theorem one_sub_reflection_eq_transmission (vs vm : ℝ) (hvs : 0 < vs) (hvm : 0 < vm) :
    1 - ((vs - vm) / (vs + vm)) ^ 2 = 4 * vs * vm / (vs + vm) ^ 2 := by
  field_simp
  ring

/-- The derivative of the transmission probability 4s/(1 + s)² with respect to the velocity ratio s is 4(1 − s)/(1 + s)³. -/
theorem deriv_transmission_wrt_velocity_ratio (s : ℝ) (hs : 0 < s) :
    deriv (fun s ↦ 4 * s / (1 + s) ^ 2) s = 4 * (1 - s) / (1 + s) ^ 3 := by
  have hder : HasDerivAt (fun s ↦ 4 * s / (1 + s) ^ 2) _ s :=
    ((hasDerivAt_id' _).const_mul 4).fun_div (((hasDerivAt_id' _).const_add 1).fun_pow 2) (by positivity)
  rw [hder.deriv]
  field_simp
  ring

/-- For the velocity ratio s, the product of (1 + s)² and 1 − 2s, the first-order approximation to 1/(1 + s)², falls short of one by exactly 3s² + 2s³. -/
theorem linear_approx_mul_sq_shortfall (s : ℝ) (hs : 0 < s) :
    1 - (1 - 2 * s) * (1 + s) ^ 2 = 3 * s ^ 2 + 2 * s ^ 3 := by
  ring

/-- For the velocity ratio s, the product of (1 + s)² and 1 − 2s + 3s², the second-order approximation to 1/(1 + s)², exceeds one by exactly 4s³ + 3s⁴. -/
theorem sq_mul_quadratic_approx_eq (s : ℝ) (hs : 0 < s) :
    (1 + s) ^ 2 * (1 - 2 * s + 3 * s ^ 2) = 1 + 4 * s ^ 3 + 3 * s ^ 4 := by
  ring

/-- The derivative of the bias factor exp(q1·vv/t) − 1 with respect to the voltage vv, taken at zero bias, is q1/t. -/
theorem deriv_bias_factor_at_zero_bias (t q1 : ℝ) (ht : 0 < t) (hq1 : 0 < q1) :
    deriv (fun vv ↦ exp (q1 * vv / t) - 1) 0 = q1 / t := by
  have hder : HasDerivAt (fun vv ↦ exp (q1 * vv / t) - 1) _ 0 :=
    (((hasDerivAt_id' _).const_mul q1).div_const t).exp.sub_const 1
  rw [hder.deriv]
  norm_num

end ElectronReflectionAtAnAbruptMetal
